import Mathlib

/-!
# Steady heating by an elliptical Gaussian beam: two algebraic steps

A stationary laser beam heats the surface of a half-space with constant, isotropic thermal conductivity. The surface loses no heat to the outside, and the temperature is steady. The absorbed flux at the surface point (u, v) is proportional to exp(−u²/a² − v²/b²), where a and b are the half-axes at which the flux has fallen to 1/e of its central value.

The temperature rise is a sum over surface point sources, each contributing in proportion to 1/R, where R is the distance from the source to the point of observation. The coordinates of these two points along the a axis are u and x, respectively. The variable s, a reciprocal length, comes from 1/R = (2/√π) ∫₀^∞ exp(−R²s²) ds. At the spot centre, the temperature rise is proportional to the integral of 1/√[(1 + a²s²)(1 + b²s²)] over s from 0 to ∞.
-/

open Real

namespace SteadyHeatingByAnEllipticalGaussian

/-- The product of the beam profile exp(−u²/a²) and the point-source factor exp(−s²(x − u)²) has an exponent whose negative is u²/a² + s²(x − u)². This sum equals a shifted square in u with coefficient 1/a² + s², plus the term s²x²/(1 + a²s²), which does not contain u. -/
theorem neg_beam_source_exponent_complete_square (x a s u : ℝ) (hx : 0 < x) (ha : 0 < a) (hs : 0 < s) :
    u ^ 2 / a ^ 2 + s ^ 2 * (x - u) ^ 2 = (1 / a ^ 2 + s ^ 2) * (u - a ^ 2 * s ^ 2 * x / (1 + a ^ 2 * s ^ 2)) ^ 2 + s ^ 2 * x ^ 2 / (1 + a ^ 2 * s ^ 2) := by
  field_simp
  ring

/-- The product (1 + a²s²)(1 + b²s²) for the elliptical beam, minus the corresponding product (1 + a·b·s²)² for a circular beam of equal area with radius √(ab), equals (a − b)²s². -/
theorem ellipse_sub_equal_area_circle_product (a b s : ℝ) (ha : 0 < a) (hb : 0 < b) (hs : 0 < s) :
    (1 + a ^ 2 * s ^ 2) * (1 + b ^ 2 * s ^ 2) - (1 + a * b * s ^ 2) ^ 2 = (a - b) ^ 2 * s ^ 2 := by
  ring

end SteadyHeatingByAnEllipticalGaussian
